import Mathlib

/-!
# Photocurrent collection in a p-i-n cell with a uniform field

Light generates electron-hole pairs at the uniform rate g per volume in the intrinsic layer of a p-i-n cell. The layer has thickness L, with the hole-collecting contact at x = 0 and the electron-collecting contact at x = L. Carriers move by drift alone in the uniform field (B − v)/L, where B is the built-in voltage and v the applied forward voltage. The drift lengths a of electrons and b of holes are mobility × lifetime × field. The recombination rate is the smaller of the two ratios carrier density/lifetime, which equal flux/drift length. Electrons set it from x = 0 to the crossing point xc, holes from there to x = L. The sum of the mobility-lifetime products of both carriers is m, so that a + b = m(B − v)/L. Fluxes are counted positive towards the collecting contact of each carrier.
-/

open Real

namespace PhotocurrentCollectionInAPI

/-- The electron flux g·a·(1 − exp(−x/a)) has a slope in x equal to the generation rate minus the recombination rate, which is the flux divided by a. -/
theorem electron_flux_satisfies_continuity (x a g : ℝ) (hx : 0 < x) (ha : 0 < a) (hg : 0 < g) :
    deriv (fun x ↦ g * a * (1 - exp ((-x) / a))) x = g - g * (1 - exp ((-x) / a)) := by
  have hder : HasDerivAt (fun x ↦ g * a * (1 - exp ((-x) / a))) _ x :=
    (((hasDerivAt_id' _).fun_neg.div_const a).exp.const_sub 1).const_mul (g * a)
  rw [hder.deriv]
  field_simp
  ring

/-- The hole flux g·b·(1 − exp(−(L − x)/b)) has a negative slope in x whose magnitude is the generation rate minus the recombination rate, which is the flux divided by b. -/
theorem hole_flux_satisfies_continuity (x L b g : ℝ) (hx : 0 < x) (hL : 0 < L) (hb : 0 < b) (hg : 0 < g) :
    -deriv (fun x ↦ g * b * (1 - exp ((-(L - x)) / b))) x = g - g * (1 - exp ((-(L - x)) / b)) := by
  have hder : HasDerivAt (fun x ↦ g * b * (1 - exp ((-(L - x)) / b))) _ x :=
    ((((hasDerivAt_id' _).const_sub L).fun_neg.div_const b).exp.const_sub 1).const_mul (g * b)
  rw [hder.deriv]
  field_simp
  ring

/-- At the crossing point xc = L·a/(a + b), the electron and hole fluxes add up to a single expression of the same form, with the drift length a + b. -/
theorem total_flux_at_crossing_point (L a b g xc : ℝ) (hL : 0 < L) (ha : 0 < a) (hb : 0 < b) (hg : 0 < g)
    (exc : xc = L * a / (a + b)) :
    g * a * (1 - exp ((-xc) / a)) + g * b * (1 - exp ((-(L - xc)) / b)) = g * (a + b) * (1 - exp ((-L) / (a + b))) := by
  subst exc
  grind

/-- The photocurrent density divided by the elementary charge is differentiated with respect to the applied voltage v. The negative of this derivative is g·m/L·(1 − (1 + u)·exp(−u)), with u = L²/(m(B − v)). -/
theorem neg_deriv_photocurrent_wrt_voltage (L g m v B : ℝ) (hL : 0 < L) (hg : 0 < g) (hm : 0 < m) (hv : 0 < v) (hB : 0 < B)
    (hne : m * (B - v) ≠ 0) :
    -deriv (fun v ↦ g * m * (B - v) / L * (1 - exp ((-L ^ 2) / (m * (B - v))))) v = g * m / L * (1 - (1 + L ^ 2 / (m * (B - v))) * exp ((-L ^ 2) / (m * (B - v)))) := by
  have hder : HasDerivAt (fun v ↦ g * m * (B - v) / L * (1 - exp ((-L ^ 2) / (m * (B - v))))) _ v :=
    ((((hasDerivAt_id' _).const_sub B).const_mul (g * m)).div_const L).fun_mul (((hasDerivAt_const _ (-L ^ 2)).fun_div (((hasDerivAt_id' _).const_sub B).const_mul m) hne).exp.const_sub 1)
  rw [hder.deriv]
  field_simp
  ring

end PhotocurrentCollectionInAPI
